import Mathlib

/-!
# Coupling noise between twisted SRAM bitline pairs

Two SRAM bitline pairs, i (left) and j (right), run side by side; twists swap a pair's true (T) and complement (B) lines. Lines are equipotentials, capacitances constant, twists ideal; only facing lines couple.

Cg is each line's capacitance to fixed potential, Cp that within a pair, Cc the total between pairs; cTT, cTB, cBT, cBB couple a line of i (first letter) to one of j. DT = Cg+cTT+cTB, DB = Cg+cBT+cBB, Ku = 2Cg+Cc, Kd = Cg/2+Cp+Cc/4.

Voltages are changes from precharge: ui, uj are pair means; di, dj are differences T−B; aT = uj+dj/2, vB = ui−di/2. mi, mj, mij are length averages of the two polarities (+1 with T on the left, otherwise −1) and their product.

When one pair is driven, the other floats and acquires differential noise, taken as given:
di = −Cc·(4Cg·mi·uj+(Ku·mij−Cc·mi·mj)·dj)/(4Ku·Kd−Cc²·mi²),
dj = −Cc·(−4Cg·mj·ui+(Ku·mij−Cc·mi·mj)·di)/(4Ku·Kd−Cc²·mj²).
-/

open Real

namespace CouplingNoiseBetweenTwistedSramBitline

/-- In the charge balance of a floating pair i, the two line voltages of pair j have the coefficients cTT/DT − cBT/DB and cTB/DT − cBB/DB. For positive capacitances, their sum is Cg/(DT·DB) times the difference between the total coupling capacitances of the true and complement lines of pair i. -/
theorem sum_of_driven_line_coefficients (Cg cTT cTB cBT cBB DB DT : ℝ) (hCg : 0 < Cg) (hcTT : 0 < cTT) (hcTB : 0 < cTB)
    (hcBT : 0 < cBT) (hcBB : 0 < cBB) (eDB : DB = Cg + cBT + cBB) (eDT : DT = Cg + cTT + cTB) :
    cTT / DT - cBT / DB + (cTB / DT - cBB / DB) = Cg * (cTT + cTB - (cBT + cBB)) / (DT * DB) := by
  subst eDT eDB
  field_simp
  ring

/-- For positive capacitances and positive mi, mj, mij, the derivative of the two pairs' capacitive energy with respect to the common-mode voltage ui is Ku·ui − Cc·uj − Cc·(mi·di + mj·dj)/2. -/
theorem energy_derivative_wrt_common_mode (Cg Cp Cc ui uj di dj mi mj mij Ku : ℝ) (hCg : 0 < Cg) (hCp : 0 < Cp) (hCc : 0 < Cc)
    (hmi : 0 < mi) (hmj : 0 < mj) (hmij : 0 < mij) (eKu : Ku = 2 * Cg + Cc) :
    deriv (fun ui ↦ Cg * (ui ^ 2 + uj ^ 2) + (Cg / 4 + Cp / 2) * (di ^ 2 + dj ^ 2) + Cc * ((ui - uj) ^ 2 + (di ^ 2 + dj ^ 2) / 4 - (ui - uj) * (mi * di + mj * dj) + mij * di * dj / 2) / 2) ui = Ku * ui - Cc * uj - Cc * (mi * di + mj * dj) / 2 := by
  subst eKu
  have hder : HasDerivAt (fun ui ↦ Cg * (ui ^ 2 + uj ^ 2) + (Cg / 4 + Cp / 2) * (di ^ 2 + dj ^ 2) + Cc * ((ui - uj) ^ 2 + (di ^ 2 + dj ^ 2) / 4 - (ui - uj) * (mi * di + mj * dj) + mij * di * dj / 2) / 2) _ ui :=
    (((((hasDerivAt_id' _).fun_pow 2).add_const (uj ^ 2)).const_mul Cg).add_const ((Cg / 4 + Cp / 2) * (di ^ 2 + dj ^ 2))).fun_add ((((((((hasDerivAt_id' _).sub_const uj).fun_pow 2).add_const ((di ^ 2 + dj ^ 2) / 4)).fun_sub (((hasDerivAt_id' _).sub_const uj).mul_const (mi * di + mj * dj))).add_const (mij * di * dj / 2)).const_mul Cc).div_const 2)
  rw [hder.deriv]
  ring

/-- With mi = mij = 0 and mj positive, the expression for the noise on pair i is zero for all voltages uj, dj of the driven pair. -/
theorem noise_on_i_vanishes_of_mi_mij_zero (Cg Cp Cc uj dj mj : ℝ) (hCg : 0 < Cg) (hCp : 0 < Cp) (hCc : 0 < Cc) (hmj : 0 < mj)
    (hne : 4 * (2 * Cg + Cc) * (Cg / 2 + Cp + Cc / 4) - Cc ^ 2 * 0 ^ 2 ≠ 0) :
    (-Cc) * (4 * Cg * 0 * uj + ((2 * Cg + Cc) * 0 - Cc * 0 * mj) * dj) / (4 * (2 * Cg + Cc) * (Cg / 2 + Cp + Cc / 4) - Cc ^ 2 * 0 ^ 2) = 0 := by
  ring

/-- With mj = mij = 0 and mi positive, the expression for the noise on pair j is zero for all voltages ui, di of the driven pair. -/
theorem noise_on_j_vanishes_of_mj_mij_zero (Cg Cp Cc ui di mi : ℝ) (hCg : 0 < Cg) (hCp : 0 < Cp) (hCc : 0 < Cc) (hmi : 0 < mi)
    (hne : 4 * (2 * Cg + Cc) * (Cg / 2 + Cp + Cc / 4) - Cc ^ 2 * 0 ^ 2 ≠ 0) :
    (-Cc) * ((-4) * Cg * 0 * ui + ((2 * Cg + Cc) * 0 - Cc * mi * 0) * di) / (4 * (2 * Cg + Cc) * (Cg / 2 + Cp + Cc / 4) - Cc ^ 2 * 0 ^ 2) = 0 := by
  ring

/-- Without twists (mi = mj = mij = 1), the noise on pair i reduces to −4·Cc·Cg·aT/(4·Ku·Kd − Cc²), where aT is the voltage of the true line of pair j. -/
theorem untwisted_noise_on_i_proportional_to_true_line_voltage (Cg Cp Cc uj dj Kd Ku aT : ℝ) (hCg : 0 < Cg) (hCp : 0 < Cp) (hCc : 0 < Cc)
    (hne : 4 * (2 * Cg + Cc) * (Cg / 2 + Cp + Cc / 4) - Cc ^ 2 * 1 ^ 2 ≠ 0)
    (hne1 : 4 * Ku * Kd - Cc ^ 2 ≠ 0) (eKd : Kd = Cg / 2 + Cp + Cc / 4)
    (eKu : Ku = 2 * Cg + Cc) (eaT : aT = uj + dj / 2) :
    (-Cc) * (4 * Cg * 1 * uj + ((2 * Cg + Cc) * 1 - Cc * 1 * 1) * dj) / (4 * (2 * Cg + Cc) * (Cg / 2 + Cp + Cc / 4) - Cc ^ 2 * 1 ^ 2) = (-4) * Cc * Cg * aT / (4 * Ku * Kd - Cc ^ 2) := by
  subst eaT eKu eKd
  ring

/-- Without twists (mi = mj = mij = 1), the noise on pair j reduces to 4·Cc·Cg·vB/(4·Ku·Kd − Cc²), where vB is the voltage of the complement line of pair i. -/
theorem untwisted_noise_on_j_proportional_to_complement_line_voltage (Cg Cp Cc ui di Kd Ku vB : ℝ) (hCg : 0 < Cg) (hCp : 0 < Cp) (hCc : 0 < Cc)
    (hne : 4 * (2 * Cg + Cc) * (Cg / 2 + Cp + Cc / 4) - Cc ^ 2 * 1 ^ 2 ≠ 0)
    (hne1 : 4 * Ku * Kd - Cc ^ 2 ≠ 0) (eKd : Kd = Cg / 2 + Cp + Cc / 4)
    (eKu : Ku = 2 * Cg + Cc) (evB : vB = ui - di / 2) :
    (-Cc) * ((-4) * Cg * 1 * ui + ((2 * Cg + Cc) * 1 - Cc * 1 * 1) * di) / (4 * (2 * Cg + Cc) * (Cg / 2 + Cp + Cc / 4) - Cc ^ 2 * 1 ^ 2) = 4 * Cc * Cg * vB / (4 * Ku * Kd - Cc ^ 2) := by
  subst evB eKu eKd
  ring

/-- With both pairs twisted at the midpoint (mi = mj = 0, mij = 1), the noise on pair i reduces to −Cc·dj/(4·Kd), proportional to the differential voltage of pair j. -/
theorem noise_on_i_with_both_pairs_twisted_at_midpoint (Cg Cp Cc uj dj Kd : ℝ) (hCg : 0 < Cg) (hCp : 0 < Cp) (hCc : 0 < Cc)
    (hne : 4 * (2 * Cg + Cc) * (Cg / 2 + Cp + Cc / 4) - Cc ^ 2 * 0 ^ 2 ≠ 0)
    (eKd : Kd = Cg / 2 + Cp + Cc / 4) :
    (-Cc) * (4 * Cg * 0 * uj + ((2 * Cg + Cc) * 1 - Cc * 0 * 0) * dj) / (4 * (2 * Cg + Cc) * (Cg / 2 + Cp + Cc / 4) - Cc ^ 2 * 0 ^ 2) = (-Cc) * dj / (4 * Kd) := by
  subst eKd
  field_simp
  ring

/-- With both pairs twisted at the midpoint (mi = mj = 0, mij = 1), the noise on pair j reduces to −Cc·di/(4·Kd), proportional to the differential voltage of pair i. -/
theorem noise_on_j_with_both_pairs_twisted_at_midpoint (Cg Cp Cc ui di Kd : ℝ) (hCg : 0 < Cg) (hCp : 0 < Cp) (hCc : 0 < Cc)
    (hne : 4 * (2 * Cg + Cc) * (Cg / 2 + Cp + Cc / 4) - Cc ^ 2 * 0 ^ 2 ≠ 0)
    (eKd : Kd = Cg / 2 + Cp + Cc / 4) :
    (-Cc) * ((-4) * Cg * 0 * ui + ((2 * Cg + Cc) * 1 - Cc * 0 * 0) * di) / (4 * (2 * Cg + Cc) * (Cg / 2 + Cp + Cc / 4) - Cc ^ 2 * 0 ^ 2) = (-Cc) * di / (4 * Kd) := by
  subst eKd
  field_simp
  ring

/-- With pair i alone twisted at the midpoint (mi = mij = 0, mj = 1), the noise on pair j reduces to 4·Cc·Cg·ui/(4·Ku·Kd − Cc²), proportional to the common-mode voltage of pair i. -/
theorem noise_on_j_with_only_i_twisted_at_midpoint (Cg Cp Cc ui di Kd Ku : ℝ) (hCg : 0 < Cg) (hCp : 0 < Cp) (hCc : 0 < Cc)
    (hne : 4 * (2 * Cg + Cc) * (Cg / 2 + Cp + Cc / 4) - Cc ^ 2 * 1 ^ 2 ≠ 0)
    (hne1 : 4 * Ku * Kd - Cc ^ 2 ≠ 0) (eKd : Kd = Cg / 2 + Cp + Cc / 4)
    (eKu : Ku = 2 * Cg + Cc) :
    (-Cc) * ((-4) * Cg * 1 * ui + ((2 * Cg + Cc) * 0 - Cc * 0 * 1) * di) / (4 * (2 * Cg + Cc) * (Cg / 2 + Cp + Cc / 4) - Cc ^ 2 * 1 ^ 2) = 4 * Cc * Cg * ui / (4 * Ku * Kd - Cc ^ 2) := by
  subst eKu eKd
  ring

end CouplingNoiseBetweenTwistedSramBitline
